import Mathlib

/-!
# Work of formation and barrier of a two-dimensional island

A circular island, one atomic layer high, forms on a flat terrace from a large reservoir of adatoms at fixed temperature and chemical potential. Its radius is r, and each of its atoms occupies the area a. The edge has the free energy b per length, averaged over all directions and independent of r. The supersaturation d is the chemical potential of the adatoms minus the free energy added per atom when the layer is extended without changing its edge length. The number of atoms is treated as continuous.

The work of formation is the edge cost 2πrb minus the gain πr²d/a from the transferred atoms. It is stationary at the critical radius ab/d, where its value is the barrier πab²/d. The ratio of the island's radius to the critical radius is x.
-/

open Real

namespace WorkOfFormationAndBarrierOf

/-- The derivative of the island's work of formation with respect to its radius r is 2πb − 2πrd/a. -/
theorem deriv_work_of_formation_wrt_radius (r a b d : ℝ) (hr : 0 < r) (ha : 0 < a) (hb : 0 < b) (hd : 0 < d) :
    deriv (fun r ↦ 2 * π * r * b - π * r ^ 2 * d / a) r = 2 * π * b - 2 * π * r * d / a := by
  have hder : HasDerivAt (fun r ↦ 2 * π * r * b - π * r ^ 2 * d / a) _ r :=
    (((hasDerivAt_id' _).const_mul (2 * π)).mul_const b).fun_sub (((((hasDerivAt_id' _).fun_pow 2).const_mul π).mul_const d).div_const a)
  rw [hder.deriv]
  ring

/-- At x times the critical radius, the work of formation equals the barrier πab²/d times 1 − (1 − x)². -/
theorem work_of_formation_in_scaled_radius (a b d x : ℝ) (ha : 0 < a) (hb : 0 < b) (hd : 0 < d) (hx : 0 < x) :
    2 * π * b * (x * a * b / d) - π * (x * a * b / d) ^ 2 * d / a = π * a * b ^ 2 / d * (1 - (1 - x) ^ 2) := by
  field_simp
  ring

/-- The derivative of the barrier πab²/d with respect to the supersaturation d is −πab²/d², which is minus the number of atoms in the island of critical radius. -/
theorem deriv_barrier_wrt_supersaturation (a b d : ℝ) (ha : 0 < a) (hb : 0 < b) (hd : 0 < d) :
    deriv (fun d ↦ π * a * b ^ 2 / d) d = (-π) * a * b ^ 2 / d ^ 2 := by
  have hder : HasDerivAt (fun d ↦ π * a * b ^ 2 / d) _ d :=
    (hasDerivAt_const _ (π * a * b ^ 2)).fun_div (hasDerivAt_id' _) (by positivity)
  rw [hder.deriv]
  ring

end WorkOfFormationAndBarrierOf
